import Mathlib

/-!
# Capillary pull-in of two elastic walls: line force and tip tilt

Two identical long, slender, linearly elastic walls of height Ls, clamped at the base a gap gs apart, bend inward symmetrically with small slopes. Resting liquid of surface tension ga fills the gap, without gravity; its meniscus meets the tips at contact angle t. Each wall carries the suction P (outside minus liquid pressure) and an inward tip force ga·sin(t) per unit length.

The bending stiffness is Ds = E′·thickness³/12, with plane-strain modulus E′ = k11 − k12²/k11. Here k11, k12 are the elastic constants C₁₁, C₁₂; Ey is Young's modulus and nu Poisson's ratio.

Cantilever formulas are assumed for the inward tip slope phs and the closed gap fraction us (twice the tip deflection over gs). The load numbers are Las = 2·ga·cos(t)·Ls⁴/(Ds·gs²) and Ms = 2·ga·sin(t)·Ls³/(Ds·gs), also written l and m. Equilibrium requires the linearised Young–Laplace condition P·gs·(1−us) = 2·ga·(cos(t)+phs·sin(t)).
-/

open Real

namespace CapillaryPullInOfTwoElastic

/-- With the elastic constants k11 and k12 of an isotropic solid, the plane-strain modulus k11 − k12²/k11 equals Ey/(1 − nu²). -/
theorem isotropic_plane_strain_modulus (Ey nu k11 k12 : ℝ) (hEy : 0 < Ey) (hnu : 0 < nu) (hne : (1 + nu) * (1 - 2 * nu) ≠ 0)
    (hne1 : k11 ≠ 0) (hne2 : 1 - nu ^ 2 ≠ 0)
    (ek11 : k11 = Ey * (1 - nu) / ((1 + nu) * (1 - 2 * nu)))
    (ek12 : k12 = Ey * nu / ((1 + nu) * (1 - 2 * nu))) :
    k11 - k12 ^ 2 / k11 = Ey / (1 - nu ^ 2) := by
  subst ek12 ek11
  grind

/-- For a wall loaded by the suction and the capillary line force at its tip, the tip slope is phs = (gs/Ls)·(2·us/3 + Ms/36). -/
theorem tip_slope_in_terms_of_closed_gap_fraction (P Ds Ls gs ga t Ms phs us : ℝ) (hP : 0 < P) (hDs : 0 < Ds) (hLs : 0 < Ls) (hgs : 0 < gs)
    (hga : 0 < ga) (ht : 0 < t) (eMs : Ms = 2 * ga * sin t * Ls ^ 3 / (Ds * gs))
    (ephs : phs = P * Ls ^ 3 / (6 * Ds) + ga * sin t * Ls ^ 2 / (2 * Ds))
    (eus : us = 2 * (P * Ls ^ 4 / (8 * Ds) + ga * sin t * Ls ^ 3 / (3 * Ds)) / gs) :
    phs = gs / Ls * (2 * us / 3 + Ms / 36) := by
  subst eus ephs eMs
  field_simp
  ring

/-- The residual 2·ga·(cos(t) + phs·sin(t)) − P·gs·(1 − us) of the linearised Young–Laplace condition, multiplied by Ls⁴/(4·Ds·gs²), equals the quadratic us² − (1 + Ms/6)·us + Las/4 + Ms/3 + Ms²/144. -/
theorem meniscus_residual_eq_quadratic_in_closed_gap_fraction (P Ds Ls gs ga t Las Ms phs us : ℝ) (hP : 0 < P) (hDs : 0 < Ds) (hLs : 0 < Ls)
    (hgs : 0 < gs) (hga : 0 < ga) (ht : 0 < t)
    (eLas : Las = 2 * ga * cos t * Ls ^ 4 / (Ds * gs ^ 2))
    (eMs : Ms = 2 * ga * sin t * Ls ^ 3 / (Ds * gs))
    (ephs : phs = P * Ls ^ 3 / (6 * Ds) + ga * sin t * Ls ^ 2 / (2 * Ds))
    (eus : us = 2 * (P * Ls ^ 4 / (8 * Ds) + ga * sin t * Ls ^ 3 / (3 * Ds)) / gs) :
    (2 * ga * (cos t + phs * sin t) - P * gs * (1 - us)) * Ls ^ 4 / (4 * Ds * gs ^ 2) = us ^ 2 - (1 + Ms / 6) * us + Las / 4 + Ms / 3 + Ms ^ 2 / 144 := by
  subst eus ephs eMs eLas
  field_simp
  ring

/-- For load numbers l and m, the discriminant (1 + m/6)² − 4·(l/4 + m/3 + m²/144) of the equilibrium quadratic in the closed gap fraction equals 1 − l − m. -/
theorem discriminant_of_equilibrium_quadratic (l m : ℝ) (hl : 0 < l) (hm : 0 < m) :
    (1 + m / 6) ^ 2 - 4 * (l / 4 + m / 3 + m ^ 2 / 144) = 1 - l - m := by
  ring

end CapillaryPullInOfTwoElastic
